import Mathlib

/-!
# Precursor depletion in electron-beam-assisted etching

A stationary Gaussian electron beam etches a surface supplied with precursor gas. There are n0 adsorption sites per area, each holding at most one molecule, and no surface diffusion. An empty site is refilled with frequency a. An adsorbed molecule desorbs with frequency d and is consumed by electron-driven etch events with frequency u, proportional to the local electron flux.

At a fixed distance from the beam axis, ni is the initial number of adsorbed molecules per area, nss = n0·a/(a + d + u) its steady value, and nt its value at time t.

g is the local electron flux divided by its peak value, and Kp is the peak value of u divided by a + d. Each etch event removes the same mean volume, so the steady etch rate is proportional to u·nss, and hence to g/(1 + Kp·g). All quantities are positive.
-/

open Real

namespace PrecursorDepletionInElectronBeamAssisted

/-- The adsorbed density nt = nss + (ni − nss)·exp(−(a + d + u)·t) satisfies the precursor balance: its time derivative equals the refill a·(n0 − nt) minus the desorption d·nt and the electron-driven loss u·nt. -/
theorem relaxing_density_satisfies_precursor_balance (t a d u n0 ni nss nt : ℝ) (ht : 0 < t) (ha : 0 < a) (hd : 0 < d) (hu : 0 < u)
    (hn0 : 0 < n0) (hni : 0 < ni) (enss : nss = n0 * a / (a + d + u))
    (ent : nt = nss + (ni - nss) * exp ((-(a + d + u)) * t)) :
    deriv (fun t ↦ n0 * a / (a + d + u) + (ni - n0 * a / (a + d + u)) * exp ((-(a + d + u)) * t)) t = a * (n0 - nt) - d * nt - u * nt := by
  subst ent enss
  have hder : HasDerivAt (fun t ↦ n0 * a / (a + d + u) + (ni - n0 * a / (a + d + u)) * exp ((-(a + d + u)) * t)) _ t :=
    (((hasDerivAt_id' _).const_mul (-(a + d + u))).exp.const_mul (ni - n0 * a / (a + d + u))).const_add (n0 * a / (a + d + u))
  rw [hder.deriv]
  field_simp
  ring

/-- The factor g/(1 + Kp·g) of the steady etch rate has derivative 1/(1 + Kp·g)² with respect to the relative electron flux g. -/
theorem etch_rate_factor_derivative_in_relative_flux (g Kp : ℝ) (hg : 0 < g) (hKp : 0 < Kp) :
    deriv (fun g ↦ g / (1 + Kp * g)) g = 1 / (1 + Kp * g) ^ 2 := by
  have hder : HasDerivAt (fun g ↦ g / (1 + Kp * g)) _ g :=
    (hasDerivAt_id' _).fun_div (((hasDerivAt_id' _).const_mul Kp).const_add 1) (by positivity)
  rw [hder.deriv]
  ring

end PrecursorDepletionInElectronBeamAssisted
